# An imbalance of occupied parities forces entanglement modes at 1/2 when inversion exchanges the two halves

Let $P$ project onto the occupied orbitals of a finite system of non-interacting electrons, let $Q$ project onto one half of the system, and let $I$ be inversion, which preserves the occupied space and exchanges the halves. The cut matrix is $C=PQP$, and the question is how many of its eigenvalues must equal $1/2$, the value for an orbital shared equally between the halves.

In Lean 4 with Mathlib:

```lean
import Mathlib

open Matrix

namespace InversionMidGapModes

noncomputable section

variable {n : Type*} [Fintype n] [DecidableEq n]

/-- The cut matrix `P Q P`: the region projector `Q` seen by the occupied states `P`. -/
def cutMatrix (P Q : Matrix n n ℂ) : Matrix n n ℂ := P * Q * P

/-- The mid-gap modes: the eigenspace of the cut matrix at eigenvalue `1/2`. -/
def midGapSpace (P Q : Matrix n n ℂ) : Submodule ℂ (n → ℂ) :=
  Module.End.eigenspace (cutMatrix P Q).mulVecLin (1 / 2)

/-- The occupied states (`P v = v`) of parity `s` (`I v = s v`). -/
def paritySector (P I : Matrix n n ℂ) (s : ℂ) : Submodule ℂ (n → ℂ) where
  carrier := {v | P *ᵥ v = v ∧ I *ᵥ v = s • v}
  add_mem' := by
    rintro v w ⟨h1, h2⟩ ⟨h3, h4⟩
    exact ⟨by rw [mulVec_add, h1, h3], by rw [mulVec_add, h2, h4, smul_add]⟩
  zero_mem' := ⟨mulVec_zero P, by rw [mulVec_zero, smul_zero]⟩
  smul_mem' := by
    rintro c v ⟨h1, h2⟩
    exact ⟨by rw [mulVec_smul, h1], by rw [mulVec_smul, h2, smul_comm]⟩

variable {P Q I : Matrix n n ℂ}

/-- If `P` is idempotent and commutes with `I`, and `I Q I = 1 - Q`, then inversion sends the
cut matrix `C` to `P - C`. -/
theorem inversion_cut (hP : P * P = P) (hIP : I * P = P * I) (hIQ : I * Q * I = 1 - Q) :
    I * cutMatrix P Q * I = P - cutMatrix P Q := by
  unfold cutMatrix
  calc I * (P * Q * P) * I = (I * P) * Q * (P * I) := by simp only [mul_assoc]
    _ = (P * I) * Q * (I * P) := by rw [hIP]
    _ = P * (I * Q * I) * P := by simp only [mul_assoc]
    _ = P - P * Q * P := by rw [hIQ, mul_sub, sub_mul, mul_one, hP]

/-- For an idempotent `P` commuting with an involution `I`, the trace of `(P + s I P)/2`
counts the occupied states of parity `s = 1` or `s = -1`. -/
theorem trace_sector (hP : P * P = P) (hI : I * I = 1) (hIP : I * P = P * I)
    {s : ℂ} (hs : s = 1 ∨ s = -1) :
    Matrix.trace ((1 / 2 : ℂ) • (P + s • (I * P))) =
      (Module.finrank ℂ (paritySector P I s) : ℂ) := by
  obtain ⟨A, hA⟩ : ∃ A, A = (1 / 2 : ℂ) • (P + s • (I * P)) := ⟨_, rfl⟩
  have hPIP : P * (I * P) = I * P := by rw [hIP, ← mul_assoc, hP]
  have hIIP : I * (I * P) = P := by rw [← mul_assoc, hI, one_mul]
  have hPA : P * A = A := by
    rw [hA, Matrix.mul_smul, mul_add, Matrix.mul_smul, hP, hPIP]
  have hIA : I * A = s • A := by
    rw [hA, Matrix.mul_smul, mul_add, Matrix.mul_smul, hIIP]
    rcases hs with rfl | rfl <;> module
  -- `A` projects onto the parity sector, so its trace is the dimension
  have h : LinearMap.IsProj (paritySector P I s) (Matrix.toLin' A) := by
    constructor
    · intro v
      rw [Matrix.toLin'_apply]
      exact ⟨by rw [mulVec_mulVec, hPA], by rw [mulVec_mulVec, hIA, smul_mulVec]⟩
    · intro v hv
      obtain ⟨h1, h2⟩ := hv
      rw [Matrix.toLin'_apply, hA, smul_mulVec, add_mulVec, smul_mulVec,
        ← mulVec_mulVec, h1, h2]
      rcases hs with rfl | rfl <;> module
  have ht := h.trace
  rw [LinearMap.trace_eq_matrix_trace ℂ (Pi.basisFun ℂ n),
    LinearMap.toMatrix_eq_toMatrix', LinearMap.toMatrix'_toLin'] at ht
  rw [← hA, ht]

/-- For an idempotent `P` commuting with an involution `I`, `tr (I P)` is the number of even
occupied states minus the number of odd ones. -/
theorem parity_count (hP : P * P = P) (hI : I * I = 1) (hIP : I * P = P * I) :
    Matrix.trace (I * P) = (Module.finrank ℂ (paritySector P I 1) : ℂ) -
      (Module.finrank ℂ (paritySector P I (-1)) : ℂ) := by
  rw [← trace_sector hP hI hIP (Or.inl rfl), ← trace_sector hP hI hIP (Or.inr rfl),
    ← Matrix.trace_sub]
  congr 1
  module

/-- Let `P` be idempotent and let the involution `I` commute with `P` and send `Q` to `1 - Q`.
Then the occupied states of parity `s` are at most as many as those of parity `-s` together
with the mid-gap modes. -/
theorem sector_le (hP : P * P = P) (hI : I * I = 1) (hIP : I * P = P * I)
    (hIQ : I * Q * I = 1 - Q) (s : ℂ) :
    Module.finrank ℂ (paritySector P I s) ≤
      Module.finrank ℂ (paritySector P I (-s)) + Module.finrank ℂ (midGapSpace P Q) := by
  obtain ⟨D, hD⟩ : ∃ D, D = (2 : ℂ) • cutMatrix P Q - P := ⟨_, rfl⟩
  have hPC : P * cutMatrix P Q = cutMatrix P Q := by
    unfold cutMatrix
    rw [← mul_assoc, ← mul_assoc, hP]
  have hIC : I * cutMatrix P Q = (P - cutMatrix P Q) * I := by
    rw [← inversion_cut hP hIP hIQ, mul_assoc (I * cutMatrix P Q), hI, mul_one]
  have hPD : P * D = D := by rw [hD, mul_sub, Matrix.mul_smul, hPC, hP]
  have hID : I * D = -(D * I) := by
    simp only [hD, mul_sub, Matrix.mul_smul, hIC, hIP, sub_mul, Matrix.smul_mul]
    module
  -- `D` flips parity
  have hmap : ∀ v ∈ paritySector P I s, D.mulVecLin v ∈ paritySector P I (-s) := by
    intro v hv
    obtain ⟨_, h2⟩ := hv
    rw [Matrix.mulVecLin_apply]
    exact ⟨by rw [mulVec_mulVec, hPD], by
      rw [mulVec_mulVec, hID, neg_mulVec, ← mulVec_mulVec, h2, mulVec_smul, neg_smul]⟩
  let f := D.mulVecLin.restrict hmap
  -- the states it annihilates are mid-gap modes
  have hker : ∀ x : LinearMap.ker f,
      ((paritySector P I s).subtype ∘ₗ (LinearMap.ker f).subtype) x ∈ midGapSpace P Q := by
    intro x
    have h0 : D *ᵥ x.1.1 = 0 := congrArg Subtype.val (LinearMap.mem_ker.mp x.2)
    obtain ⟨h1, _⟩ := x.1.2
    rw [hD, sub_mulVec, smul_mulVec, h1] at h0
    refine Module.End.mem_eigenspace_iff.mpr ?_
    change cutMatrix P Q *ᵥ x.1.1 = (1 / 2 : ℂ) • x.1.1
    linear_combination (norm := module) (1 / 2 : ℂ) • h0
  have h1 := LinearMap.finrank_le_finrank_of_injective
    (f := LinearMap.codRestrict (midGapSpace P Q) _ hker)
    (fun x y h => by
      have h' := congrArg Subtype.val h
      exact Subtype.ext (Subtype.ext h'))
  have h2 := LinearMap.finrank_range_add_finrank_ker f
  have h3 := Submodule.finrank_le (LinearMap.range f)
  omega

/-- Let `P` be idempotent and let the involution `I` commute with `P` and send `Q` to `1 - Q`.
Then `P Q P` has eigenvalue `1/2` with multiplicity at least `|tr (I P)|`. -/
theorem midgap_multiplicity (hP : P * P = P) (hI : I * I = 1) (hIP : I * P = P * I)
    (hIQ : I * Q * I = 1 - Q) :
    ‖Matrix.trace (I * P)‖ ≤ (Module.finrank ℂ (midGapSpace P Q) : ℝ) := by
  have h1 := sector_le hP hI hIP hIQ 1
  have h2 := sector_le hP hI hIP hIQ (-1)
  rw [neg_neg] at h2
  rw [parity_count hP hI hIP]
  generalize Module.finrank ℂ (paritySector P I 1) = a at *
  generalize Module.finrank ℂ (paritySector P I (-1)) = b at *
  have h1' : (a : ℝ) ≤ b + Module.finrank ℂ (midGapSpace P Q) := by exact_mod_cast h1
  have h2' : (b : ℝ) ≤ a + Module.finrank ℂ (midGapSpace P Q) := by exact_mod_cast h2
  have hc : (a : ℂ) - b = (((a : ℝ) - b : ℝ) : ℂ) := by simp
  rw [hc, Complex.norm_real, Real.norm_eq_abs, abs_le]
  constructor <;> linarith

/-- Let `P` be idempotent and let the involution `I` commute with `P` and send `Q` to `1 - Q`. Then
unbalanced occupied parities, `tr (I P) ≠ 0`, force a nonzero mode of the cut matrix at `1/2`. -/
theorem exists_midgap_mode (hP : P * P = P) (hI : I * I = 1) (hIP : I * P = P * I)
    (hIQ : I * Q * I = 1 - Q) (h : Matrix.trace (I * P) ≠ 0) :
    ∃ v : n → ℂ, v ≠ 0 ∧ cutMatrix P Q *ᵥ v = (1 / 2 : ℂ) • v := by
  have hb : midGapSpace P Q ≠ ⊥ := by
    intro hb
    have hm := midgap_multiplicity hP hI hIP hIQ
    rw [hb, finrank_bot, Nat.cast_zero] at hm
    exact h (norm_le_zero_iff.mp hm)
  obtain ⟨v, hv, h0⟩ := Submodule.exists_mem_ne_zero_of_ne_bot hb
  exact ⟨v, h0, Module.End.mem_eigenspace_iff.mp hv⟩

/-- Projector onto the symmetric orbital of two sites. -/
def bond : Matrix (Fin 2) (Fin 2) ℂ := !![1 / 2, 1 / 2; 1 / 2, 1 / 2]

/-- Projector onto the left one of two sites. -/
def leftSite : Matrix (Fin 2) (Fin 2) ℂ := !![1, 0; 0, 0]

/-- Inversion about the bond centre, which swaps the two sites. -/
def swap : Matrix (Fin 2) (Fin 2) ℂ := !![0, 1; 1, 0]

/-- The symmetric orbital on two sites, cut between them, meets the inversion relations with
Hermitian matrices; its cut matrix is half its projector, and `tr (I P) = 1`. -/
theorem bond_witness :
    (bond.IsHermitian ∧ leftSite.IsHermitian ∧ swap.IsHermitian) ∧
    (bond * bond = bond ∧ leftSite * leftSite = leftSite ∧ swap * swap = 1) ∧
    (swap * bond = bond * swap ∧ swap * leftSite * swap = 1 - leftSite) ∧
    cutMatrix bond leftSite = (1 / 2 : ℂ) • bond ∧ Matrix.trace (swap * bond) = 1 := by
  refine ⟨⟨?_, ?_, ?_⟩, ⟨?_, ?_, ?_⟩, ⟨?_, ?_⟩, ?_, ?_⟩
  iterate 3
    · refine Matrix.IsHermitian.ext fun i j => ?_
      fin_cases i <;> fin_cases j <;> simp [bond, leftSite, swap]
  iterate 6
    · ext i j
      fin_cases i <;> fin_cases j <;>
        simp [cutMatrix, bond, leftSite, swap, Matrix.mul_apply, Fin.sum_univ_succ] <;>
        norm_num
  · simp [bond, swap, Matrix.trace_fin_two]
    norm_num

end

end InversionMidGapModes
```

```lean
#print axioms InversionMidGapModes.exists_midgap_mode
```

```
'InversionMidGapModes.exists_midgap_mode' depends on axioms: [propext, Classical.choice, Quot.sound]
```

## The bound and its hypotheses

`midgap_multiplicity` states that

$$|\mathrm{tr}(IP)|\le \dim\ker\left(C-\tfrac12\right).$$

It assumes four relations:

- `hP`: $P^2=P$, so $P$ is a projector.
- `hI`: $I^2=1$, so inverting twice does nothing.
- `hIP`: $IP=PI$, so the occupied space is inversion symmetric.
- `hIQ`: $IQI=1-Q$, so inversion exchanges the halves. For a cut between sites, this requires that inversion leaves no site in place.

The letter `I` is inversion, while the identity matrix is `1`. The finite type `n` labels the orbitals. `midGapSpace` is the eigenspace of $C$ at $1/2$, and `Module.finrank` is its dimension; "mid-gap" means halfway between 0 and 1, not an energy inside a band gap. `paritySector P I s` contains the vectors with $Pv=v$ and $Iv=sv$, so $s=1$ is even and $s=-1$ is odd.

Neither Hermiticity nor $Q^2=Q$ is assumed. Orthogonal projections with a Hermitian inversion are therefore a special case.

## From the cut matrix to entanglement

The step that the hypotheses leave to physics is the identification of $C$ with the entanglement of a many-electron state. For a Slater determinant and orthogonal projections, $PQP$ has the same non-zero eigenvalues as $QPQ$, the correlation matrix of the half system. An eigenvalue $1/2$ is then an entanglement mode that is half filled.

In finite non-interacting band models, the parities of the occupied orbitals thus give a lower bound on the number of such modes without diagonalising $C$. When the parities balance, the bound is zero and says nothing about whether modes exist.

## Counting parities with a trace

Write $n_s$ for the dimension of the occupied sector of parity $s=\pm1$, and set $A_s=\tfrac12(P+sIP)$. Since $P^2=P$, $I^2=1$ and $IP=PI$,

$$PA_s=A_s,\qquad IA_s=\tfrac12(IP+sP)=sA_s .$$

So $A_s$ maps every vector into the sector. On a vector already there, $A_sv=\tfrac12(v+s^2v)=v$. Hence $A_s$ projects onto the sector and $\mathrm{tr}A_s=n_s$. This is `trace_sector`, where `LinearMap.IsProj` records the two properties and `h.trace` supplies the dimension. Subtracting the two traces gives `parity_count`:

$$\mathrm{tr}(IP)=n_+-n_- .$$

## An operator that flips parity

Inversion acts on the cut matrix by

$$ICI=IPQPI=P(IQI)P=P(1-Q)P=P-C,$$

which is `inversion_cut`. Multiplying by $I$ on the right gives $IC=(P-C)I$. Now let $D=2C-P$. Then $PD=D$, and

$$ID=2(P-C)I-PI=-(2C-P)I=-DI .$$

If $v$ is occupied with parity $s$, then $PDv=Dv$ and $IDv=-DIv=-s\,Dv$, so $Dv$ lies in the opposite sector. If $Dv=0$, then $2Cv=Pv=v$, so $v$ belongs to the eigenspace at $1/2$. With $m$ the dimension of that eigenspace, rank-nullity for $D$ on the sector gives

$$n_s=\mathrm{rank}+\dim\ker\le n_{-s}+m .$$

In `sector_le`, `hmap` is the parity flip, `f` is $D$ restricted to the sector, and `hker` places its kernel among the modes at $1/2$. The closing `omega` combines the dimension counts.

Taking $s=1$ and $s=-1$ yields $|n_+-n_-|\le m$, which `midgap_multiplicity` rewrites with the trace. If $\mathrm{tr}(IP)\ne0$, the eigenspace cannot be zero, and `exists_midgap_mode` extracts a non-zero vector from it.

## One bonding orbital on two sites

For a projector $Q$, the exchange relation makes $\mathrm{tr}\,Q$ half the number of orbitals, so two is the smallest non-zero number. Fill the normalised orbital $(1,1)/\sqrt2$ and cut between the sites. `bond_witness` checks all the relations, including Hermiticity, and finds $C=P/2$ and $\mathrm{tr}(IP)=1$. The filled orbital is then the only mode at $1/2$, so the bound is attained.

Filling the antibonding orbital as well gives $P=1$, $\mathrm{tr}(IP)=0$ and $C=Q$, whose eigenvalues are 0 and 1: the mode has gone.
